import Mathlib

/-!
# Adatom density, step current and step speed on an evaporating stepped crystal face

A crystal face has terraces of width d between straight, perfect steps, treated as fixed. Non-interacting adatoms arrive from the vapour with flux Fv, diffuse with coefficient Ds = xs²/tau and desorb with mean lifetime tau; xs is the diffusion length. The equilibrium adatom density is neq, so neq/tau is the saturation flux. The steady density across a terrace is taken as given:

n(x) = Fv·tau + (neq/tau − Fv)·tau·cosh((x − d/2)/xs)/cosh(z), where z = d/(2·xs).

The current per unit step length entering the terrace at x = 0 is jstep = −Ds·dn/dx. The evaporation coefficient (mean net flux to the vapour divided by neq/tau − Fv) has the expression aform = (2·xs/d)·tanh(z). The step retreat speed has the expression vform = 2·xs·(neq/tau − Fv)·tanh(z)/n0, where n0 counts atoms per unit area in a crystal layer one step high.
-/

open Real

namespace AdatomDensityStepCurrentAndStep

/-- At the step at x = 0, the adatom density profile takes the equilibrium value neq. -/
theorem density_at_left_step_eq_equilibrium (d xs tau neq Fv : ℝ) (hd : 0 < d) (hxs : 0 < xs) (htau : 0 < tau) (hneq : 0 < neq)
    (hFv : 0 < Fv) :
    Fv * tau + (neq / tau - Fv) * tau * cosh ((0 - d / 2) / xs) / cosh (d / (2 * xs)) = neq := by
  simp only [Real.sinh_eq, Real.cosh_eq, Real.tanh_eq_sinh_div_cosh]
  field_simp
  ring

/-- At the step at x = d, the adatom density profile takes the equilibrium value neq. -/
theorem density_at_right_step_eq_equilibrium (d xs tau neq Fv : ℝ) (hd : 0 < d) (hxs : 0 < xs) (htau : 0 < tau) (hneq : 0 < neq)
    (hFv : 0 < Fv) :
    Fv * tau + (neq / tau - Fv) * tau * cosh ((d - d / 2) / xs) / cosh (d / (2 * xs)) = neq := by
  field_simp
  ring

/-- The diffusion current from the step at x = 0 into the terrace equals xs·(neq/tau − Fv)·tanh(d/(2·xs)). -/
theorem step_current_closed_form (d xs tau neq Fv Ds jstep : ℝ) (hd : 0 < d) (hxs : 0 < xs) (htau : 0 < tau)
    (hneq : 0 < neq) (hFv : 0 < Fv) (eDs : Ds = xs ^ 2 / tau)
    (ejstep : jstep = (-Ds) * deriv (fun x ↦ Fv * tau + (neq / tau - Fv) * tau * cosh ((x - d / 2) / xs) / cosh (d / (2 * xs))) 0) :
    jstep = xs * (neq / tau - Fv) * tanh (d / (2 * xs)) := by
  subst ejstep eDs
  have hder : HasDerivAt (fun x ↦ Fv * tau + (neq / tau - Fv) * tau * cosh ((x - d / 2) / xs) / cosh (d / (2 * xs))) _ 0 :=
    (((((hasDerivAt_id' _).sub_const (d / 2)).div_const xs).cosh.const_mul ((neq / tau - Fv) * tau)).div_const (cosh (d / (2 * xs)))).const_add (Fv * tau)
  rw [hder.deriv]
  simp only [Real.sinh_eq, Real.cosh_eq, Real.tanh_eq_sinh_div_cosh]
  field_simp
  ring

/-- Twice the current from the step at x = 0 equals aform·(neq/tau − Fv)·d, the terrace's net loss to the vapour per unit step length for the evaporation coefficient aform. -/
theorem twice_step_current_eq_terrace_loss (d xs tau neq Fv aform Ds jstep : ℝ) (hd : 0 < d) (hxs : 0 < xs) (htau : 0 < tau)
    (hneq : 0 < neq) (hFv : 0 < Fv) (eaform : aform = 2 * xs / d * tanh (d / (2 * xs)))
    (eDs : Ds = xs ^ 2 / tau)
    (ejstep : jstep = (-Ds) * deriv (fun x ↦ Fv * tau + (neq / tau - Fv) * tau * cosh ((x - d / 2) / xs) / cosh (d / (2 * xs))) 0) :
    2 * jstep = aform * (neq / tau - Fv) * d := by
  subst ejstep eDs eaform
  have hder : HasDerivAt (fun x ↦ Fv * tau + (neq / tau - Fv) * tau * cosh ((x - d / 2) / xs) / cosh (d / (2 * xs))) _ 0 :=
    (((((hasDerivAt_id' _).sub_const (d / 2)).div_const xs).cosh.const_mul ((neq / tau - Fv) * tau)).div_const (cosh (d / (2 * xs)))).const_add (Fv * tau)
  rw [hder.deriv]
  simp only [Real.sinh_eq, Real.cosh_eq, Real.tanh_eq_sinh_div_cosh]
  field_simp
  ring

/-- Twice the step current, divided by the number n0 of atoms per unit area of a layer, equals the expression vform for the retreat speed of a step. -/
theorem step_speed_from_step_current (d xs tau neq Fv n0 Ds jstep vform : ℝ) (hd : 0 < d) (hxs : 0 < xs) (htau : 0 < tau)
    (hneq : 0 < neq) (hFv : 0 < Fv) (hn0 : 0 < n0) (eDs : Ds = xs ^ 2 / tau)
    (ejstep : jstep = (-Ds) * deriv (fun x ↦ Fv * tau + (neq / tau - Fv) * tau * cosh ((x - d / 2) / xs) / cosh (d / (2 * xs))) 0)
    (evform : vform = 2 * xs * (neq / tau - Fv) * tanh (d / (2 * xs)) / n0) :
    2 * jstep / n0 = vform := by
  subst evform ejstep eDs
  have hder : HasDerivAt (fun x ↦ Fv * tau + (neq / tau - Fv) * tau * cosh ((x - d / 2) / xs) / cosh (d / (2 * xs))) _ 0 :=
    (((((hasDerivAt_id' _).sub_const (d / 2)).div_const xs).cosh.const_mul ((neq / tau - Fv) * tau)).div_const (cosh (d / (2 * xs)))).const_add (Fv * tau)
  rw [hder.deriv]
  simp only [Real.sinh_eq, Real.cosh_eq, Real.tanh_eq_sinh_div_cosh]
  field_simp
  ring

/-- The ratio vform·xs/Ds of step drift to diffusion equals vform·tau/xs, the distance a step retreats in one mean adatom lifetime divided by the diffusion length. -/
theorem drift_diffusion_ratio_eq_step_displacement_ratio (d xs tau neq Fv n0 Ds vform : ℝ) (hd : 0 < d) (hxs : 0 < xs) (htau : 0 < tau)
    (hneq : 0 < neq) (hFv : 0 < Fv) (hn0 : 0 < n0) (eDs : Ds = xs ^ 2 / tau)
    (evform : vform = 2 * xs * (neq / tau - Fv) * tanh (d / (2 * xs)) / n0) :
    vform * xs / Ds = vform * tau / xs := by
  subst evform eDs
  field_simp

/-- The ratio vform·xs/Ds of step drift to diffusion equals 2·(neq − Fv·tau)·tanh(d/(2·xs))/n0. -/
theorem drift_diffusion_ratio_closed_form (d xs tau neq Fv n0 Ds vform : ℝ) (hd : 0 < d) (hxs : 0 < xs) (htau : 0 < tau)
    (hneq : 0 < neq) (hFv : 0 < Fv) (hn0 : 0 < n0) (eDs : Ds = xs ^ 2 / tau)
    (evform : vform = 2 * xs * (neq / tau - Fv) * tanh (d / (2 * xs)) / n0) :
    vform * xs / Ds = 2 * (neq - Fv * tau) * tanh (d / (2 * xs)) / n0 := by
  subst evform eDs
  field_simp

end AdatomDensityStepCurrentAndStep
